import Mathlib

/-!
# Hückel model of trans-bent Si₂H₂ and Ge₂H₂: bending energy and sensitivity of the inferred parameters

Two identical fragments, such as SiH or GeH, tilt trans from their bond axis by an angle with cosine u. Each has a lone pair at energy zero and an in-plane p orbital at d > 0. Total energies are sums of occupied orbital energies. With Hückel parameters ts, tp > 0, the σ level is −ts·u, and σ* and π mix, giving the lower level low = (d + (ts − tp)u)/2 − Rt/4. Here Rt = √(Δ² + E² − 2ΔEu), Δ = 2d is the summed fragment gap, and E = 2(ts + tp) is the σ + π bond energy.

For a bent molecule, f is the equilibrium angle in radians and b the height of the unbent form above the minimum. For ½ ≤ cos f < 1, the model gives Δ as Gf = b/(1 − cos f)² and E as Wf = 2·Gf·cos f.
-/

open Real

namespace HCkelModelOfTransBent

/-- Two electrons in the lower σ*–π level and two in the σ level have the total energy (Δ − E·u − √(Δ² + E² − 2ΔEu))/2, with Δ = 2d and E = 2(ts + tp). -/
theorem energy_of_filled_sigma_and_lower_mixed_level (d ts tp u Rt low : ℝ) (hd : 0 < d) (hts : 0 < ts) (htp : 0 < tp) (hu : 0 < u)
    (eRt : Rt = √((2 * d) ^ 2 + (2 * (ts + tp)) ^ 2 - 2 * (2 * d) * (2 * (ts + tp)) * u))
    (elow : low = (d + (ts - tp) * u) / 2 - Rt / 4) :
    2 * low - 2 * ts * u = (2 * d - 2 * (ts + tp) * u - √((2 * d) ^ 2 + (2 * (ts + tp)) ^ 2 - 2 * (2 * d) * (2 * (ts + tp)) * u)) / 2 := by
  subst elow eRt
  ring

/-- At fixed equilibrium angle f, the derivative of the inferred summed gap Gf with respect to the barrier b, divided by Gf, equals 1/b. -/
theorem summed_gap_relative_sensitivity_to_barrier (b f Gf : ℝ) (hb : 0 < b) (hf : 0 < f) (hne : (1 - cos f) ^ 2 ≠ 0) (hne1 : Gf ≠ 0)
    (eGf : Gf = b / (1 - cos f) ^ 2) :
    deriv (fun b ↦ b / (1 - cos f) ^ 2) b / Gf = 1 / b := by
  subst eGf
  have hder : HasDerivAt (fun b ↦ b / (1 - cos f) ^ 2) _ b :=
    (hasDerivAt_id' _).div_const ((1 - cos f) ^ 2)
  rw [hder.deriv]
  grind

/-- At fixed equilibrium angle f, the derivative of the inferred σ + π bond energy Wf with respect to the barrier b, divided by Wf, equals 1/b. -/
theorem bond_energy_relative_sensitivity_to_barrier (b f Gf Wf : ℝ) (hb : 0 < b) (hf : 0 < f) (hne : (1 - cos f) ^ 2 ≠ 0) (hne1 : Wf ≠ 0)
    (eGf : Gf = b / (1 - cos f) ^ 2) (eWf : Wf = 2 * Gf * cos f) :
    deriv (fun b ↦ 2 * (b / (1 - cos f) ^ 2) * cos f) b / Wf = 1 / b := by
  subst eWf eGf
  have hder : HasDerivAt (fun b ↦ 2 * (b / (1 - cos f) ^ 2) * cos f) _ b :=
    (((hasDerivAt_id' _).div_const ((1 - cos f) ^ 2)).const_mul 2).mul_const (cos f)
  rw [hder.deriv]
  grind

end HCkelModelOfTransBent
